import Mathlib

/-!
# Zero-temperature-coefficient overdrive of a square-law JFET

An n-channel junction field-effect transistor in saturation carries the drain current I = kk·u². Here u > 0 is the overdrive, the gate voltage minus the threshold voltage, and kk is the current factor at the absolute temperature T, proportional to the channel mobility. The mobility varies with temperature as T⁻ⁿ, with exponent n > 0. The threshold voltage is linear in temperature with slope −b, where b > 0. At fixed gate voltage, the relative temperature coefficient of the current, (1/I)(∂I/∂T), is then 2b/u − n/T. It vanishes at the overdrive u = 2bT/n, called the zero-temperature-coefficient (ZTC) overdrive. The symbol d is the amount by which the overdrive exceeds this value.
-/

open Real

namespace ZeroTemperatureCoefficientOverdriveOfA

/-- At the ZTC overdrive, the derivative of the drain current with respect to the overdrive at fixed temperature, which is the transconductance, equals n/(bT) times the current 4·kk·b²T²/n² at that overdrive. -/
theorem transconductance_at_ztc_overdrive (T n b kk : ℝ) (hT : 0 < T) (hn : 0 < n) (hb : 0 < b) (hkk : 0 < kk) :
    deriv (fun u ↦ kk * u ^ 2) (2 * b * T / n) = n * (4 * kk * b ^ 2 * T ^ 2 / n ^ 2) / (b * T) := by
  have hder : HasDerivAt (fun u ↦ kk * u ^ 2) _ (2 * b * T / n) :=
    ((hasDerivAt_id' _).fun_pow 2).const_mul kk
  rw [hder.deriv]
  grind

/-- When the overdrive exceeds the ZTC overdrive u_Z = 2bT/n by d > 0, the relative temperature coefficient of the current equals −2bd/(u_Z(u_Z + d)). -/
theorem temperature_coefficient_above_ztc_overdrive (T n b d : ℝ) (hT : 0 < T) (hn : 0 < n) (hb : 0 < b) (hd : 0 < d) :
    2 * b / (2 * b * T / n + d) - n / T = (-2) * b * d / (2 * b * T / n * (2 * b * T / n + d)) := by
  field_simp
  ring

/-- The derivative of the relative temperature coefficient with respect to the overdrive, taken at the ZTC overdrive and at fixed temperature, is −n²/(2bT²). -/
theorem temperature_coefficient_slope_at_ztc_overdrive (T n b : ℝ) (hT : 0 < T) (hn : 0 < n) (hb : 0 < b) :
    deriv (fun u ↦ 2 * b / u - n / T) (2 * b * T / n) = (-n ^ 2) / (2 * b * T ^ 2) := by
  have hder : HasDerivAt (fun u ↦ 2 * b / u - n / T) _ (2 * b * T / n) :=
    ((hasDerivAt_const _ (2 * b)).fun_div (hasDerivAt_id' _) (by positivity)).sub_const (n / T)
  rw [hder.deriv]
  field_simp
  ring

end ZeroTemperatureCoefficientOverdriveOfA
